import Mathlib

/-!
# Fluorescence of a displaced harmonic oscillator: nodes and sensitivity of the line strengths

A diatomic molecule has two harmonic electronic states with equal frequency ω and reduced mass μ, their minima a distance d apart. A weak laser resonantly excites upper vibrational level v, which fluoresces to lower levels n. For a constant transition dipole and narrow levels, the relative line strengths Iₙ are squared vibrational overlaps.

In the theorems, s is the Huang–Rhys factor S = μωd²/(2ħ), and u is the lower level number n, treated as a positive real variable.

The following are taken as given. For v = 2, Iₙ contains the square of the polynomial P₂ = u(u − 1) − 2su + s², whose zeros are the nodes of the emission envelope. For v = 1, Iₙ = exp(−S) Sⁿ⁻¹(n − S)²/n!, and its sensitivity to S is R = ∂ln Iₙ/∂ln S = u − 1 − s − 2s/(u − s) for u ≠ s.
-/

open Real

namespace FluorescenceOfADisplacedHarmonicOscillator

/-- The node polynomial P₂ for emission from v = 2 factorises as (u − n₊)(u − n₋), with n± = s + 1/2 ± √(s + 1/4). -/
theorem node_polynomial_v2_factorization (u s : ℝ) (hu : 0 < u) (hs : 0 < s) :
    (u - s - 1 / 2 - √(s + 1 / 4)) * (u - s - 1 / 2 + √(s + 1 / 4)) = u * (u - 1) - 2 * s * u + s ^ 2 := by
  grind

/-- Away from the node u = s, the sensitivity R = u − 1 − s − 2s/(u − s) of a line emitted from v = 1 equals ((u − s)² − (u + s))/(u − s). -/
theorem sensitivity_as_single_fraction (u s : ℝ) (hu : 0 < u) (hs : 0 < s) (hne : u - s ≠ 0) :
    u - 1 - s - 2 * s / (u - s) = ((u - s) ^ 2 - (u + s)) / (u - s) := by
  field_simp
  ring

/-- At Huang–Rhys factor 3, the numerator (u − 3)² − (u + 3) of the sensitivity R factorises as (u − 1)(u − 6). -/
theorem sensitivity_numerator_factorization_at_huang_rhys_three (u : ℝ) (hu : 0 < u) :
    (u - 3) ^ 2 - (u + 3) = (u - 1) * (u - 6) := by
  ring

/-- At fixed level number u ≠ s, the derivative of the sensitivity R with respect to ln s, written as s ∂R/∂s, equals −s − 2su/(u − s)². -/
theorem sensitivity_derivative_wrt_log_huang_rhys (u s : ℝ) (hu : 0 < u) (hs : 0 < s) (hne : u - s ≠ 0) (hne1 : (u - s) ^ 2 ≠ 0) :
    s * deriv (fun s ↦ ((u - s) ^ 2 - (u + s)) / (u - s)) s = (-s) - 2 * s * u / (u - s) ^ 2 := by
  have hder : HasDerivAt (fun s ↦ ((u - s) ^ 2 - (u + s)) / (u - s)) _ s :=
    ((((hasDerivAt_id' _).const_sub u).fun_pow 2).fun_sub ((hasDerivAt_id' _).const_add u)).fun_div ((hasDerivAt_id' _).const_sub u) hne
  rw [hder.deriv]
  field_simp
  ring

end FluorescenceOfADisplacedHarmonicOscillator
